import Mathlib

/-!
# Charging of an oxide layer with dose-rate-controlled conductivity

An initially uncharged oxide layer on a grounded substrate is irradiated with electrons. Retained charge sits in a thin sheet at the vacuum surface, with zero field above it and a uniform field in the layer. The conductivity is b times the absorbed dose rate, without delay or dark conduction. The permittivity of the layer is p, and t is the time since the start of irradiation.

In the first two theorems, j is the magnitude of the retained current density, g the dose rate, both constant in time, and Fs the field magnitude at time t. The factor z multiplies both j and g.

In the third theorem, the accumulated dose at time t is Qv = g t², so g is the dose divided by t². There j is the constant ratio of retained current density to dose rate, and Fv is the field magnitude at time t.
-/

open Real

namespace ChargingOfAnOxideLayerWith

/-- For constant retained current and dose rate, the saturating exponential field satisfies the charge balance: permittivity times the rate of change of the field equals the retained current density minus the conduction current density. -/
theorem constant_beam_field_satisfies_charge_balance (j g b p t Fs : ℝ) (hj : 0 < j) (hg : 0 < g) (hb : 0 < b) (hp : 0 < p) (ht : 0 < t)
    (eFs : Fs = j / (b * g) * (1 - exp ((-b) * g * t / p))) :
    p * deriv (fun t ↦ j / (b * g) * (1 - exp ((-b) * g * t / p))) t = j - b * g * Fs := by
  subst eFs
  have hder : HasDerivAt (fun t ↦ j / (b * g) * (1 - exp ((-b) * g * t / p))) _ t :=
    ((((hasDerivAt_id' _).const_mul ((-b) * g)).div_const p).exp.const_sub 1).const_mul (j / (b * g))
  rw [hder.deriv]
  field_simp
  ring

/-- If the retained current density and the dose rate are both multiplied by z and the irradiation time is divided by z, the field given by the saturating exponential is the same. -/
theorem field_unchanged_by_writing_speed_at_equal_dose (j g b p t z Fs : ℝ) (hj : 0 < j) (hg : 0 < g) (hb : 0 < b) (hp : 0 < p) (ht : 0 < t)
    (hz : 0 < z) (eFs : Fs = j / (b * g) * (1 - exp ((-b) * g * t / p))) :
    z * j / (b * (z * g)) * (1 - exp ((-b) * (z * g) * (t / z) / p)) = Fs := by
  subst eFs
  field_simp

/-- For a dose that grows as the square of time, the saturating exponential in the accumulated dose satisfies the charge balance. Permittivity times the rate of change of the field equals the dose rate times the difference between j and b Fv. -/
theorem charge_balance_for_dose_quadratic_in_time (j g b p t Qv Fv : ℝ) (hj : 0 < j) (hg : 0 < g) (hb : 0 < b) (hp : 0 < p) (ht : 0 < t)
    (eQv : Qv = g * t ^ 2) (eFv : Fv = j / b * (1 - exp ((-b) * Qv / p))) :
    p * deriv (fun t ↦ j / b * (1 - exp ((-b) * (g * t ^ 2) / p))) t = (j - b * Fv) * deriv (fun t ↦ g * t ^ 2) t := by
  subst eFv eQv
  have hder1 : HasDerivAt (fun t ↦ j / b * (1 - exp ((-b) * (g * t ^ 2) / p))) _ t :=
    ((((((hasDerivAt_id' _).fun_pow 2).const_mul g).const_mul (-b)).div_const p).exp.const_sub 1).const_mul (j / b)
  have hder2 : HasDerivAt (fun t ↦ g * t ^ 2) _ t :=
    ((hasDerivAt_id' _).fun_pow 2).const_mul g
  rw [hder1.deriv, hder2.deriv]
  field_simp
  ring

end ChargingOfAnOxideLayerWith
